import Mathlib

/-!
# Current exponent of a Sn–Bi solder joint failing by void nucleation and growth

A model Sn–Bi solder joint carries a constant current density j at a temperature held fixed whatever the current. It fails in two successive steps. The cathode stress rises as s·j·√t with time t and nucleates a void at the threshold σ_c, after the time a/j², where a = (σ_c/s)². The void then spreads at speed μ·j over the length ℓ that opens the joint, taking the time b/j, where b = ℓ/μ. The coefficients s and μ do not depend on current. The life is a/j² + b/j, and the local current exponent is n = −d ln(life)/d ln j. The ratio of nucleation time to growth time is r = a/(b·j). A change of conditions multiplies the nucleation time by u and the growth time by v; r then denotes the ratio before the change. All variables are positive.
-/

open Real

namespace CurrentExponentOfASnBi

/-- The current exponent, written as −j times the derivative of the logarithm of the life with respect to j, equals one plus the share of the life spent on nucleation. -/
theorem current_exponent_eq_one_add_nucleation_share (j a b : ℝ) (hj : 0 < j) (ha : 0 < a) (hb : 0 < b) :
    (-j) * deriv (fun j ↦ log (a / j ^ 2 + b / j)) j = 1 + a / j ^ 2 / (a / j ^ 2 + b / j) := by
  have hder : HasDerivAt (fun j ↦ log (a / j ^ 2 + b / j)) _ j :=
    (((hasDerivAt_const _ a).fun_div ((hasDerivAt_id' _).fun_pow 2) (by positivity)).fun_add ((hasDerivAt_const _ b).fun_div (hasDerivAt_id' _) (by positivity))).log (by positivity)
  rw [hder.deriv]
  field_simp
  ring

/-- One plus the nucleation share of the life equals 1 + r/(1 + r), where r = a/(b·j) is the ratio of nucleation time to growth time. -/
theorem current_exponent_in_terms_of_time_ratio (j a b : ℝ) (hj : 0 < j) (ha : 0 < a) (hb : 0 < b) :
    1 + a / j ^ 2 / (a / j ^ 2 + b / j) = 1 + a / (b * j) / (1 + a / (b * j)) := by
  field_simp
  ring

/-- The nucleation share of the life, r/(1 + r), times the growth share, 1 − r/(1 + r), equals r/(1 + r)². With n = 1 + r/(1 + r), this product is (n − 1)(2 − n). -/
theorem product_of_nucleation_and_growth_shares (r : ℝ) (hr : 0 < r) :
    r / (1 + r) * (1 - r / (1 + r)) = r / (1 + r) ^ 2 := by
  field_simp
  ring

/-- The exponent 1 + r′/(1 + r′) at the changed ratio r′ = r·u/v equals 1 + p·u/(p·u + q·v), where p = r/(1 + r) and q = 1/(1 + r) are the nucleation and growth shares of the life before the change. -/
theorem current_exponent_after_scaling_step_times (r u v : ℝ) (hr : 0 < r) (hu : 0 < u) (hv : 0 < v) :
    1 + r * u / v / (1 + r * u / v) = 1 + r / (1 + r) * u / (r / (1 + r) * u + 1 / (1 + r) * v) := by
  field_simp
  ring

end CurrentExponentOfASnBi
